import Mathlib

/-!
# Roughness of a Si(100) oxidation front from damped layer oscillations

An oxidation front converts Si(100) in layers of spacing h. Patch depths are Gaussian with rms width w, which damps harmonic m of a periodic interface signal by exp(−m²x), where x = 2π²w²/h². Eight readings yⱼ (j = 0,…,7) are taken at depth steps h/8 from starting phase φ. For m = 1 or 2, Us = ¼ Σ yⱼ cos(πmj/4) and Vs = ¼ Σ yⱼ sin(πmj/4). Neglecting aliased harmonics, Us = −a cos mφ and Vs = a sin mφ, with a the harmonic's amplitude, so arctan(−Vs/Us) is the phase mφ modulo π. With known gain and fixed noise, the linearised relative error of w from the first harmonic is proportional to eˣ/x. Within a patch, t is the converted fraction of the incomplete layer: a site lies one layer deeper with probability t.
-/

open Real

namespace RoughnessOfASiOxidationFront

/-- For positive Us and Vs, the derivative of the phase arctan(−Vs/Us) with respect to the cosine sum Us is Vs/(Us² + Vs²). -/
theorem phase_deriv_wrt_cosine_sum (Us Vs : ℝ) (hUs : 0 < Us) (hVs : 0 < Vs) :
    deriv (fun Us ↦ arctan ((-Vs) / Us)) Us = Vs / (Us ^ 2 + Vs ^ 2) := by
  have hder : HasDerivAt (fun Us ↦ arctan ((-Vs) / Us)) _ Us :=
    ((hasDerivAt_const _ (-Vs)).fun_div (hasDerivAt_id' _) (by positivity)).arctan
  rw [hder.deriv]
  field_simp
  ring

/-- For positive Us and Vs, the derivative of the phase arctan(−Vs/Us) with respect to the sine sum Vs is −Us/(Us² + Vs²). -/
theorem phase_deriv_wrt_sine_sum (Us Vs : ℝ) (hUs : 0 < Us) (hVs : 0 < Vs) :
    deriv (fun Vs ↦ arctan ((-Vs) / Us)) Vs = (-Us) / (Us ^ 2 + Vs ^ 2) := by
  have hder : HasDerivAt (fun Vs ↦ arctan ((-Vs) / Us)) _ Vs :=
    ((hasDerivAt_id' _).fun_neg.div_const Us).arctan
  rw [hder.deriv]
  field_simp

/-- For a positive damping exponent x, the factor eˣ/x in the relative error of the width has the derivative eˣ(x − 1)/x² with respect to x. -/
theorem width_error_factor_deriv (x : ℝ) (hx : 0 < x) :
    deriv (fun x ↦ exp x / x) x = exp x * (x - 1) / x ^ 2 := by
  have hder : HasDerivAt (fun x ↦ exp x / x) _ x :=
    (hasDerivAt_id' _).exp.fun_div (hasDerivAt_id' _) (by positivity)
  rw [hder.deriv]
  ring

/-- For a positive converted fraction t, the variance of the site depths within a patch in units of h², written as (1 − t)t² + t(1 − t)², equals t(1 − t). -/
theorem site_depth_variance_within_patch (t : ℝ) (ht : 0 < t) :
    (1 - t) * t ^ 2 + t * (1 - t) ^ 2 = t * (1 - t) := by
  ring

end RoughnessOfASiOxidationFront
